import Mathlib

/-!
# Path resistance of a power bus with two clamps and an open-ended stub

A steady discharge current enters a uniform supply bus at a pad and leaves through two clamps, each a linear resistor Rc to a common return of zero resistance. The bus has resistance rr per length. The clamps are a distance Ls apart; the piece between them is the span. Beyond a clamp the bus continues as a stub of length Ls/2 that ends open. Rc, rr and Ls are positive.

The path resistance is the pad's voltage above the return divided by the current. A pad in the span, at distance x from the first clamp, sees the branches Rc + rr·x and Rc + rr·(Ls − x) in parallel. Ss = 2·Rc + rr·Ls is the loop resistance. Rse is the path resistance at the stub's open end: rr·Ls/2 in series with the parallel combination of Rc and Rc + rr·Ls.
-/

open Real

namespace PathResistanceOfAPowerBus

/-- For a pad midway between the clamps, the two branches in parallel have the resistance Rc/2 + rr·Ls/4. -/
theorem path_resistance_midway_between_clamps (Rc rr Ls : ℝ) (hRc : 0 < Rc) (hrr : 0 < rr) (hLs : 0 < Ls)
    (hne : 1 / (Rc + rr * (Ls / 2)) + 1 / (Rc + rr * (Ls - Ls / 2)) ≠ 0)
    (hne1 : Rc + rr * (Ls - Ls / 2) ≠ 0) :
    1 / (1 / (Rc + rr * (Ls / 2)) + 1 / (Rc + rr * (Ls - Ls / 2))) = Rc / 2 + rr * Ls / 4 := by
  field_simp
  ring

/-- For a pad at a clamp (x = Ls), the branches Rc + rr·Ls and Rc in parallel have the resistance Rc − Rc²/Ss. -/
theorem path_resistance_at_clamp (Rc rr Ls Ss : ℝ) (hRc : 0 < Rc) (hrr : 0 < rr) (hLs : 0 < Ls)
    (hne : 1 / (Rc + rr * Ls) + 1 / (Rc + rr * (Ls - Ls)) ≠ 0)
    (hne1 : Rc + rr * (Ls - Ls) ≠ 0) (eSs : Ss = 2 * Rc + rr * Ls) :
    1 / (1 / (Rc + rr * Ls) + 1 / (Rc + rr * (Ls - Ls))) = Rc - Rc ^ 2 / Ss := by
  subst eSs
  field_simp
  ring

/-- The path resistance at the open end of the stub exceeds rr·Ls/2 + Rc/2, its value with the span replaced by a perfect conductor, by Rc·rr·Ls/(2·Ss). -/
theorem stub_end_resistance_excess_over_shorted_span (Rc rr Ls Rse Ss : ℝ) (hRc : 0 < Rc) (hrr : 0 < rr) (hLs : 0 < Ls)
    (eRse : Rse = rr * Ls / 2 + 1 / (1 / Rc + 1 / (Rc + rr * Ls)))
    (eSs : Ss = 2 * Rc + rr * Ls) :
    Rse - (rr * Ls / 2 + Rc / 2) = Rc * rr * Ls / (2 * Ss) := by
  subst eSs eRse
  field_simp
  ring

/-- The path resistance at the open end of the stub, divided by the midpoint value Rc/2 + rr·Ls/4, equals 2 − 4/(2 + u)², where u = rr·Ls/Rc. -/
theorem stub_end_to_midpoint_resistance_ratio (Rc rr Ls Rse : ℝ) (hRc : 0 < Rc) (hrr : 0 < rr) (hLs : 0 < Ls)
    (eRse : Rse = rr * Ls / 2 + 1 / (1 / Rc + 1 / (Rc + rr * Ls))) :
    Rse / (Rc / 2 + rr * Ls / 4) = 2 - 4 / (2 + rr * Ls / Rc) ^ 2 := by
  subst eRse
  field_simp
  ring

/-- The clamp spacing 4·(Rse − Rc/2)/rr, at which a midpoint pad would have the path resistance Rse, is 2 + 2/(2 + u) times the spacing Ls at which the open end of the stub has it. Here u = rr·Ls/Rc. -/
theorem midpoint_to_stub_end_spacing_ratio_at_equal_resistance (Rc rr Ls Rse : ℝ) (hRc : 0 < Rc) (hrr : 0 < rr) (hLs : 0 < Ls)
    (eRse : Rse = rr * Ls / 2 + 1 / (1 / Rc + 1 / (Rc + rr * Ls))) :
    4 * (Rse - Rc / 2) / (rr * Ls) = 2 + 2 / (2 + rr * Ls / Rc) := by
  subst eRse
  field_simp
  ring

end PathResistanceOfAPowerBus
